import Mathlib

/-!
# Delayed electron relaxation and the shift and width of a zone-centre optical phonon in a metal

A classical, non-polar zone-centre optical phonon couples to independent, degenerate electrons whose occupations relax towards the instantaneous Fermi distribution with constant time ta. Its angular frequency at frozen occupations is om; t is time, and xs = om·ta.

For a displacement u₀cos(om·t), the redistribution force in units of Nσ²u₀ obeys ta·dF/dt + F = cos(om·t). Here N is the Fermi-level density of states per cell and σ² the Fermi-surface variance of the level shift per unit displacement. To first order in the coupling Nσ², the shift from the adiabatic frequency is Δ = Δ∞·xs²/(1 + xs²) and the full width is Γ = 2Δ∞·xs/(1 + xs²), where Δ∞ = Nσ²/(2M·om) and M is the reduced mass per cell.

For a parabolic band, ms is the effective mass and Es the Fermi energy, with ħ = 1 and both spins counted.
-/

open Real

namespace DelayedElectronRelaxationAndTheShift

/-- For positive t, om and ta, the scaled force F = (cos(om·t) + om·ta·sin(om·t))/(1 + om²·ta²) satisfies the relaxation equation ta·dF/dt + F = cos(om·t). -/
theorem redistribution_force_solves_relaxation_equation (t om ta : ℝ) (ht : 0 < t) (hom : 0 < om) (hta : 0 < ta) :
    ta * deriv (fun t ↦ (cos (om * t) + om * ta * sin (om * t)) / (1 + om ^ 2 * ta ^ 2)) t + (cos (om * t) + om * ta * sin (om * t)) / (1 + om ^ 2 * ta ^ 2) = cos (om * t) := by
  have hder : HasDerivAt (fun t ↦ (cos (om * t) + om * ta * sin (om * t)) / (1 + om ^ 2 * ta ^ 2)) _ t :=
    (((hasDerivAt_id' _).const_mul om).cos.fun_add (((hasDerivAt_id' _).const_mul om).sin.const_mul (om * ta))).div_const (1 + om ^ 2 * ta ^ 2)
  rw [hder.deriv]
  field_simp
  ring

/-- For every xs > 0, the scaled shift Δ/Δ∞ = xs²/(1 + xs²) and the scaled half width Γ/(2Δ∞) = xs/(1 + xs²) give a point on the circle of radius 1/2 centred at (1/2, 0). -/
theorem shift_and_half_width_lie_on_circle (xs : ℝ) (hxs : 0 < xs) :
    (xs ^ 2 / (1 + xs ^ 2) - 1 / 2) ^ 2 + (xs / (1 + xs ^ 2)) ^ 2 = 1 / 4 := by
  field_simp
  ring

/-- For positive Es and ms, the carrier density p = (√(2·ms·Es))³/(3π²) of a parabolic band has the derivative dp/dEs = 3p/(2·Es), the density of states per unit volume at the Fermi energy. -/
theorem parabolic_band_density_derivative_wrt_fermi_energy (Es ms : ℝ) (hEs : 0 < Es) (hms : 0 < ms) :
    deriv (fun Es ↦ (√(2 * ms * Es)) ^ 3 / (3 * π ^ 2)) Es = 3 * ((√(2 * ms * Es)) ^ 3 / (3 * π ^ 2)) / (2 * Es) := by
  have hder : HasDerivAt (fun Es ↦ (√(2 * ms * Es)) ^ 3 / (3 * π ^ 2)) _ Es :=
    ((((hasDerivAt_id' _).const_mul (2 * ms)).sqrt (by positivity)).fun_pow 3).div_const (3 * π ^ 2)
  rw [hder.deriv]
  grind

end DelayedElectronRelaxationAndTheShift
